import Mathlib

/-!
# Silicide growth at a Mo/Si interface with and without a diffusion barrier

A silicide layer grows from zero thickness at a planar Mo/Si interface at fixed temperature. Silicon diffuses through a barrier of constant thickness, if there is one, then through the silicide, and reacts at the molybdenum front. Diffusion is quasi-steady, the diffusivities and the total concentration drop are constant, and the concentration is continuous where the layers meet.

Here bb is the barrier thickness, pp the diffusivity of silicon in the barrier, qq that in the silicide, vv the silicide volume added per arriving Si atom, cc the concentration drop of mobile silicon across both layers, tau the time, and ws the silicide thickness at time tau. The diffusion resistances bb/pp and ws/qq add in series, so the model's growth rate is vv·cc/(bb/pp + ws/qq). The length bb·qq/pp is the thickness of silicide with the same diffusion resistance as the barrier.
-/

open Real

namespace SilicideGrowthAtAMoSi

/-- For positive parameters and positive time, the silicide thickness ws = √((bb·qq/pp)² + 2·qq·vv·cc·tau) − bb·qq/pp has a derivative with respect to tau equal to vv·cc divided by the sum of the diffusion resistances, bb/pp + ws/qq. -/
theorem linear_parabolic_thickness_satisfies_growth_rate_equation (bb pp qq vv cc tau ws : ℝ) (hbb : 0 < bb) (hpp : 0 < pp) (hqq : 0 < qq) (hvv : 0 < vv)
    (hcc : 0 < cc) (htau : 0 < tau) (hne : bb / pp + ws / qq ≠ 0)
    (ews : ws = √((bb * qq / pp) ^ 2 + 2 * qq * vv * cc * tau) - bb * qq / pp) :
    deriv (fun tau ↦ √((bb * qq / pp) ^ 2 + 2 * qq * vv * cc * tau) - bb * qq / pp) tau = vv * cc / (bb / pp + ws / qq) := by
  subst ews
  have hder : HasDerivAt (fun tau ↦ √((bb * qq / pp) ^ 2 + 2 * qq * vv * cc * tau) - bb * qq / pp) _ tau :=
    ((((hasDerivAt_id' _).const_mul (2 * qq * vv * cc)).const_add ((bb * qq / pp) ^ 2)).sqrt (by positivity)).sub_const (bb * qq / pp)
  rw [hder.deriv]
  field_simp
  ring

/-- With the barrier thickness set to zero, the expression for the silicide thickness reduces to the parabolic form √(2·qq·vv·cc·tau). -/
theorem thickness_formula_without_barrier_is_parabolic (pp qq vv cc tau : ℝ) (hpp : 0 < pp) (hqq : 0 < qq) (hvv : 0 < vv) (hcc : 0 < cc)
    (htau : 0 < tau) :
    √((0 * qq / pp) ^ 2 + 2 * qq * vv * cc * tau) - 0 * qq / pp = √(2 * qq * vv * cc * tau) := by
  ring

end SilicideGrowthAtAMoSi
